import Mathlib

/-!
# Friction slope and friction drop in stick-slip

A carrier on an elastic mount with viscous damping is dragged by a moving pad. The friction coefficient at relative speed v is μ(v) = μₖ + Δμ·exp(−v/Vₛ), and friction follows the instantaneous speed under constant load.

In the first theorem, nn is the load, mk is μₖ, dd is Δμ, ss is Vₛ, vv is the steady sliding speed and q is the carrier's velocity along the pad's motion, so the relative speed is vv − q.

The second theorem concerns Δμ as inferred from measured threshold speeds, at which small vibrations neither grow nor decay. There nn is the geometric mean of the loads, q the mean threshold speed, cc the damping coefficient (force per velocity) and vv the speed Vₛ. The inferred Δμ is cc·vv·exp(q/vv)/nn.
-/

open Real

namespace FrictionSlopeAndFrictionDropIn

/-- The derivative of the friction force with respect to the carrier's velocity, taken at zero carrier velocity, is the load times Δμ·exp(−V/Vₛ)/Vₛ, where V is the steady sliding speed. -/
theorem deriv_friction_force_at_zero_carrier_velocity (nn dd vv ss mk : ℝ) (hnn : 0 < nn) (hdd : 0 < dd) (hvv : 0 < vv) (hss : 0 < ss)
    (hmk : 0 < mk) :
    deriv (fun q ↦ nn * (mk + dd * exp ((-(vv - q)) / ss))) 0 = nn * dd * exp ((-vv) / ss) / ss := by
  have hder : HasDerivAt (fun q ↦ nn * (mk + dd * exp ((-(vv - q)) / ss))) _ 0 :=
    (((((hasDerivAt_id' _).const_sub vv).fun_neg.div_const ss).exp.const_mul dd).const_add mk).const_mul nn
  rw [hder.deriv]
  ring

/-- With the damping coefficient, mean threshold speed and mean load held fixed, the derivative of the logarithm of the inferred Δμ with respect to Vₛ is (1 − V̄/Vₛ)/Vₛ, where V̄ is the mean threshold speed. -/
theorem deriv_log_friction_drop_wrt_curve_speed (nn vv q cc : ℝ) (hnn : 0 < nn) (hvv : 0 < vv) (hq : 0 < q) (hcc : 0 < cc) :
    deriv (fun vv ↦ log (cc * vv * exp (q / vv) / nn)) vv = (1 - q / vv) / vv := by
  have hder : HasDerivAt (fun vv ↦ log (cc * vv * exp (q / vv) / nn)) _ vv :=
    ((((hasDerivAt_id' _).const_mul cc).fun_mul ((hasDerivAt_const _ q).fun_div (hasDerivAt_id' _) (by positivity)).exp).div_const nn).log (by positivity)
  rw [hder.deriv]
  field_simp
  ring

end FrictionSlopeAndFrictionDropIn
